import Mathlib

/-!
# Hydrogen adsorption and ripple growth on a strained film

H₂, an ideal gas, adsorbs dissociatively on a strained film and stays in equilibrium with it. Equivalent sites hold at most one H atom each, and adsorbed atoms do not interact. tau is kT, ns the number of sites per area, mu the chemical potential of adsorbed H, y the H₂ pressure.

In the first two theorems gs is the surface free energy without hydrogen. b is first the partition function of one adsorbed atom, binding energy included, then the constant in θ²/(1 − θ)² = b y, with coverage θ.

In the third, a small surface ripple h of wavenumber q grows at the rate Ms q³(Bs − gs q). Here gs is the surface free energy under hydrogen and Bs = 2(1 − ν²)σ₀²/E, with flat-film stress σ₀, Young modulus E and Poisson ratio ν. Surface diffusion obeys ∂h/∂t = Ms ∂²χ/∂x², where χ is the free energy per volume added.
-/

open Real

namespace HydrogenAdsorptionAndRippleGrowthOn

/-- At fixed temperature, minus the derivative of the surface free energy with respect to the chemical potential of adsorbed H equals the number of adsorbed atoms per area, ns ζ/(1 + ζ) with ζ = b exp(mu/tau). -/
theorem adsorbed_density_from_surface_free_energy (tau b gs ns mu : ℝ) (htau : 0 < tau) (hb : 0 < b) (hgs : 0 < gs) (hns : 0 < ns) :
    -deriv (fun mu ↦ gs - ns * tau * log (1 + b * exp (mu / tau))) mu = ns * b * exp (mu / tau) / (1 + b * exp (mu / tau)) := by
  have hder : HasDerivAt (fun mu ↦ gs - ns * tau * log (1 + b * exp (mu / tau))) _ mu :=
    ((((((hasDerivAt_id' _).div_const tau).exp.const_mul b).const_add 1).log (by positivity)).const_mul (ns * tau)).const_sub gs
  rw [hder.deriv]
  field_simp

/-- At fixed temperature, the derivative of the surface free energy with respect to the logarithm of the H₂ pressure is −ns tau θ/2, where θ = √(b y)/(1 + √(b y)) is the coverage. -/
theorem surface_free_energy_slope_in_log_pressure (y tau b gs ns : ℝ) (hy : 0 < y) (htau : 0 < tau) (hb : 0 < b) (hgs : 0 < gs)
    (hns : 0 < ns) :
    y * deriv (fun y ↦ gs - ns * tau * log (1 + √(b * y))) y = (-ns) * tau * √(b * y) / (2 * (1 + √(b * y))) := by
  have hder : HasDerivAt (fun y ↦ gs - ns * tau * log (1 + √(b * y))) _ y :=
    ((((((hasDerivAt_id' _).const_mul b).sqrt (by positivity)).const_add 1).log (by positivity)).const_mul (ns * tau)).const_sub gs
  rw [hder.deriv]
  grind

/-- A ripple with wavenumber 3Bs/(4gs), three quarters of the wavenumber at which the growth rate vanishes, grows at the rate 27 Ms Bs⁴/(256 gs³). -/
theorem ripple_growth_rate_at_three_quarters_of_cutoff (gs Bs Ms : ℝ) (hgs : 0 < gs) (hBs : 0 < Bs) (hMs : 0 < Ms) :
    Ms * (3 * Bs / (4 * gs)) ^ 3 * (Bs - gs * (3 * Bs / (4 * gs))) = 27 * Ms * Bs ^ 4 / (256 * gs ^ 3) := by
  field_simp
  ring

end HydrogenAdsorptionAndRippleGrowthOn
